import Mathlib

/-!
# Meeting of two crystallisation fronts in a CoFeB film between MgO and a cap

An amorphous CoFeB film of thickness d lies between MgO and a cap. Height is measured from the MgO interface. During an anneal at constant temperature, the film crystallises by two sharp, planar fronts. The MgO front starts at time aM and moves up with constant speed vM. The cap front starts at time aC and moves down with constant speed vC. These five quantities are positive, and aC − aM is the cap delay.

The height hs = vM·(d + vC·(aC − aM))/(vM + vC) and the time ts = (d + vM·aM + vC·aC)/(vM + vC) give the meeting of the fronts when 0 < hs < d. In that case hs/d is the share of the film templated (crystallised) by the MgO front. The quantity fs = vM/(vM + vC) is this share for equal start times.
-/

open Real

namespace MeetingOfTwoCrystallisationFrontsIn

/-- At the height hs, the arrival time aM + hs/vM of the MgO front equals the arrival time aC + (d − hs)/vC of the cap front. -/
theorem arrival_times_agree_at_meeting_height (vM vC aM aC d hs : ℝ) (hvM : 0 < vM) (hvC : 0 < vC) (haM : 0 < aM) (haC : 0 < aC)
    (hd : 0 < d) (ehs : hs = vM * (d + vC * (aC - aM)) / (vM + vC)) :
    aM + hs / vM = aC + (d - hs) / vC := by
  subst ehs
  field_simp
  ring

/-- The arrival time of the MgO front at the height hs equals ts = (d + vM·aM + vC·aC)/(vM + vC). -/
theorem mgo_front_arrival_time_eq_meeting_time (vM vC aM aC d hs ts : ℝ) (hvM : 0 < vM) (hvC : 0 < vC) (haM : 0 < aM) (haC : 0 < aC)
    (hd : 0 < d) (ehs : hs = vM * (d + vC * (aC - aM)) / (vM + vC))
    (ets : ts = (d + vM * aM + vC * aC) / (vM + vC)) :
    aM + hs / vM = ts := by
  subst ets ehs
  field_simp
  ring

/-- The film thickness minus the meeting height hs equals vC·(d − vM·(aC − aM))/(vM + vC). -/
theorem thickness_above_meeting_height (vM vC aM aC d hs : ℝ) (hvM : 0 < vM) (hvC : 0 < vC) (haM : 0 < aM) (haC : 0 < aC)
    (hd : 0 < d) (ehs : hs = vM * (d + vC * (aC - aM)) / (vM + vC)) :
    d - hs = vC * (d - vM * (aC - aM)) / (vM + vC) := by
  subst ehs
  field_simp
  ring

/-- The share hs/d equals the share without delay, fs, plus (1 − fs) times the ratio of the cap delay to d/vM, the time the MgO front needs to cross the film. -/
theorem share_eq_no_delay_share_plus_delay_term (vM vC aM aC d fs hs : ℝ) (hvM : 0 < vM) (hvC : 0 < vC) (haM : 0 < aM) (haC : 0 < aC)
    (hd : 0 < d) (efs : fs = vM / (vM + vC))
    (ehs : hs = vM * (d + vC * (aC - aM)) / (vM + vC)) :
    hs / d = fs + (1 - fs) * (aC - aM) * vM / d := by
  subst ehs efs
  field_simp
  ring

/-- The derivative of the expression for hs/d with respect to the cap start time aC is (1 − fs)·vM/d. -/
theorem deriv_share_wrt_cap_start_time (vM vC aM aC d fs : ℝ) (hvM : 0 < vM) (hvC : 0 < vC) (haM : 0 < aM) (haC : 0 < aC)
    (hd : 0 < d) (efs : fs = vM / (vM + vC)) :
    deriv (fun aC ↦ vM * (d + vC * (aC - aM)) / (vM + vC) / d) aC = (1 - fs) * vM / d := by
  subst efs
  have hder : HasDerivAt (fun aC ↦ vM * (d + vC * (aC - aM)) / (vM + vC) / d) _ aC :=
    ((((((hasDerivAt_id' _).sub_const aM).const_mul vC).const_add d).const_mul vM).div_const (vM + vC)).div_const d
  rw [hder.deriv]
  field_simp
  ring

/-- The meeting height hs equals the head start vM·(aC − aM) of the MgO front plus the fraction fs of the remaining thickness d − vM·(aC − aM). -/
theorem meeting_height_eq_head_start_plus_share_of_rest (vM vC aM aC d fs hs : ℝ) (hvM : 0 < vM) (hvC : 0 < vC) (haM : 0 < aM) (haC : 0 < aC)
    (hd : 0 < d) (efs : fs = vM / (vM + vC))
    (ehs : hs = vM * (d + vC * (aC - aM)) / (vM + vC)) :
    hs = vM * (aC - aM) + fs * (d - vM * (aC - aM)) := by
  subst ehs efs
  field_simp
  ring

end MeetingOfTwoCrystallisationFrontsIn
